import Mathlib

/-!
# RC pi load under a voltage ramp and input admittance of a uniform RC line

A resistive wire is modelled as a pi load: a grounded capacitor C₁ at the driver output, and a resistor R leading to a far node with a grounded capacitor C₂. Both capacitors start uncharged. The driver output is the ramp V·t/T for times 0 ≤ t ≤ T, with height V and duration T. With time constant tau = R·C₂, the far-node voltage v2 obeys the current balance tau·dv2/dt + v2 = V·t/T.

The wire itself is a uniform line of length L, with resistance r and capacitance c per length, no inductance or leakage, and an open far end. At distance z from the driver, its Laplace-transformed voltage is proportional to cosh(k·(L − z)), where k² = s·r·c and s is the Laplace variable; k is taken real and positive. The transformed current is −1/r times the z-derivative of this voltage.
-/

open Real

namespace RcPiLoadUnderAVoltage

/-- For t > 0, the far-node voltage v2 = (V/T)·[t − tau·(1 − exp(−t/tau))] satisfies the ramp-driven current balance tau·dv2/dt + v2 = V·t/T. -/
theorem far_voltage_satisfies_current_balance (t T tau V v2 : ℝ) (ht : 0 < t) (hT : 0 < T) (htau : 0 < tau) (hV : 0 < V)
    (ev2 : v2 = V / T * (t - tau * (1 - exp ((-t) / tau)))) :
    tau * deriv (fun t ↦ V / T * (t - tau * (1 - exp ((-t) / tau)))) t + v2 = V * t / T := by
  subst ev2
  have hder : HasDerivAt (fun t ↦ V / T * (t - tau * (1 - exp ((-t) / tau)))) _ t :=
    ((hasDerivAt_id' _).fun_sub ((((hasDerivAt_id' _).fun_neg.div_const tau).exp.const_sub 1).const_mul tau)).const_mul (V / T)
  rw [hder.deriv]
  field_simp
  ring

/-- The far-node voltage (V/T)·[t − tau·(1 − exp(−t/tau))] is zero at t = 0. -/
theorem far_voltage_vanishes_at_ramp_start (T tau V : ℝ) (hT : 0 < T) (htau : 0 < tau) (hV : 0 < V) :
    V / T * (0 - tau * (1 - exp ((-0) / tau))) = 0 := by
  norm_num

/-- For the voltage profile cosh(k·(L − z)) of the open-ended line, minus the z-derivative divided by the voltage, both taken at the driver end z = 0, equals k·tanh(k·L). This ratio is r times the line's input admittance. -/
theorem open_line_input_slope_ratio_eq_k_tanh (k L : ℝ) (hk : 0 < k) (hL : 0 < L) :
    (-deriv (fun z ↦ cosh (k * (L - z))) 0) / cosh (k * (L - 0)) = k * tanh (k * L) := by
  have hder : HasDerivAt (fun z ↦ cosh (k * (L - z))) _ 0 :=
    (((hasDerivAt_id' _).const_sub L).const_mul k).cosh
  rw [hder.deriv]
  simp only [Real.sinh_eq, Real.cosh_eq, Real.tanh_eq_sinh_div_cosh]
  field_simp
  ring

end RcPiLoadUnderAVoltage
